import Mathlib

/-!
# Dislocation multiplication in silicon under a screened shear stress

A region of silicon at fixed temperature is under a constant resolved shear stress tq. Its dislocations belong to one glide family and have density n (line length per volume); none enter, leave or annihilate. They screen the stress Aq·√n, leaving the effective stress tq − Aq·√n. Their glide speed is Bq times the effective stress. Each unit of line length creates, per glide distance, new length equal to Kq times the effective stress. The multiplication rate, the derivative of n with respect to time t, is therefore dn/dt = Kq·n·Bq·(tq − Aq·√n)². The quantities n, tq, Aq, Bq and Kq are positive. The screened fraction of the stress is x = Aq·√n/tq; in terms of x, dn/dt is proportional to x²(1 − x)².
-/

open Real

namespace DislocationMultiplicationInSiliconUnderA

/-- The derivative of the screened fraction x = Aq·√n/tq with respect to the density n, times the multiplication rate Kq·n·Bq·(tq − Aq·√n)², equals (Kq·Bq·tq²/2)·x(1 − x)². -/
theorem screened_fraction_rate_from_multiplication_rate (n Kq Bq Aq tq : ℝ) (hn : 0 < n) (hKq : 0 < Kq) (hBq : 0 < Bq) (hAq : 0 < Aq)
    (htq : 0 < tq) :
    deriv (fun n ↦ Aq * √n / tq) n * Kq * n * Bq * (tq - Aq * √n) ^ 2 = Kq * Bq * tq ^ 2 / 2 * (Aq * √n / tq) * (1 - Aq * √n / tq) ^ 2 := by
  have hder : HasDerivAt (fun n ↦ Aq * √n / tq) _ n :=
    (((hasDerivAt_id' _).sqrt (by positivity)).const_mul Aq).div_const tq
  rw [hder.deriv]
  grind

/-- For a positive screened fraction x, the factor x²(1 − x)² of the multiplication rate has the derivative 2x(1 − x)(1 − 2x) with respect to x. -/
theorem deriv_scaled_multiplication_rate_wrt_screened_fraction (x : ℝ) (hx : 0 < x) :
    deriv (fun x ↦ x ^ 2 * (1 - x) ^ 2) x = 2 * x * (1 - x) * (1 - 2 * x) := by
  have hder : HasDerivAt (fun x ↦ x ^ 2 * (1 - x) ^ 2) _ x :=
    ((hasDerivAt_id' _).fun_pow 2).fun_mul (((hasDerivAt_id' _).const_sub 1).fun_pow 2)
  rw [hder.deriv]
  ring

end DislocationMultiplicationInSiliconUnderA
